import Mathlib

/-!
# Phase-averaged transmission of two scatterers in series

A monochromatic wave crosses two lossless one-dimensional scatterers with reflectances Rp and Rq and transmittances 1 − Rp and 1 − Rq. Multiple reflections give the pair the transmittance T = (1 − Rp)(1 − Rq)/(1 + Rp·Rq − 2√(Rp·Rq) cos φ), where φ is the round-trip phase. Averaging uniformly over one period of φ, written ⟨ ⟩, gives ⟨T⟩ = (1 − Rp)(1 − Rq)/(1 − Rp·Rq) and ⟨1/T⟩ = (1 + Rp·Rq)/((1 − Rp)(1 − Rq)). The theorems are algebraic steps that take these two means as given. In the last theorem the scatterers are the two faces of a plate of real refractive index n in a medium of index 1, lit at normal incidence. Each face has the reflectance-to-transmittance ratio (n − 1)²/(4n).
-/

open Real

namespace PhaseAveragedTransmissionOfTwoScatterers

/-- For positive reflectances Rp and Rq different from 1, the expression for 1/⟨T⟩ − 1, the pair's mean reflectance divided by its mean transmittance, equals the sum of the separate ratios Rp/(1 − Rp) and Rq/(1 − Rq). -/
theorem ratio_of_mean_reflectance_to_mean_transmittance_is_additive (Rp Rq : ℝ) (hRp : 0 < Rp) (hRq : 0 < Rq) (hne : (1 - Rp) * (1 - Rq) ≠ 0)
    (hne1 : 1 - Rp ≠ 0) (hne2 : 1 - Rq ≠ 0) :
    (1 - Rp * Rq) / ((1 - Rp) * (1 - Rq)) - 1 = Rp / (1 - Rp) + Rq / (1 - Rq) := by
  field_simp
  ring

/-- For positive reflectances Rp and Rq different from 1, the expression for ⟨1/T⟩ − 1, the mean of the pair's reflectance-to-transmittance ratio, equals Rp/(1 − Rp) + Rq/(1 − Rq) plus the cross term 2·Rp·Rq/((1 − Rp)(1 − Rq)). -/
theorem mean_reflectance_to_transmittance_ratio_eq_sum_plus_cross_term (Rp Rq : ℝ) (hRp : 0 < Rp) (hRq : 0 < Rq) (hne : (1 - Rp) * (1 - Rq) ≠ 0)
    (hne1 : 1 - Rp ≠ 0) (hne2 : 1 - Rq ≠ 0) :
    (1 + Rp * Rq) / ((1 - Rp) * (1 - Rq)) - 1 = Rp / (1 - Rp) + Rq / (1 - Rq) + 2 * Rp * Rq / ((1 - Rp) * (1 - Rq)) := by
  field_simp
  ring

/-- For a plate of index n > 0, the mean transmittance 1/(1 + 2(n − 1)²/(4n)), formed by adding the reflectance-to-transmittance ratios of its two faces, simplifies to 2n/(n² + 1). -/
theorem plate_mean_transmittance_from_face_ratios (n : ℝ) (hn : 0 < n) (hne : 1 + 2 * (n - 1) ^ 2 / (4 * n) ≠ 0) :
    1 / (1 + 2 * (n - 1) ^ 2 / (4 * n)) = 2 * n / (n ^ 2 + 1) := by
  field_simp
  ring

end PhaseAveragedTransmissionOfTwoScatterers
